import Mathlib

/-!
# Two algebraic steps in models of asymptotic perturbation series

Two models illustrate perturbation series for an energy level.

In the first, a level at energy 0 is coupled, with amplitude g·exp(−t/2) and g > 0, to a continuum of energies 1 + gt labelled by t > 0. The eigenvalue E < 1 satisfies −E(1 − E)/g² = G(z), where z = g/(1 − E) > 0 and G(z) = ∫ exp(−t)/(1 + zt) dt, with t running from 0 to ∞. The series of G comes from expanding the factor 1/(1 + zt).

The second is a Born–Oppenheimer model of N₂ without rotation. Its assumed potential is U(x) = ½Kx²(1 − s + 7s²/12). Here x is the bond displacement, K the harmonic force constant, and s = ax the dimensionless displacement, with a an anharmonicity parameter that is an inverse length.
-/

open Real

namespace TwoAlgebraicStepsInModelsOf

/-- For t > 0 and z > 0, the factor 1/(1 + zt) in the integrand of G(z), minus its geometric sum through third order, 1 − zt + z²t² − z³t³, equals (zt)⁴/(1 + zt). -/
theorem geometric_sum_remainder_at_third_order (t z : ℝ) (ht : 0 < t) (hz : 0 < z) :
    1 / (1 + z * t) - (1 - z * t + z ^ 2 * t ^ 2 - z ^ 3 * t ^ 3) = (z * t) ^ 4 / (1 + z * t) := by
  field_simp
  ring

/-- The factor 1 − s + 7s²/12, which multiplies the harmonic potential ½Kx² in the N₂ model, equals 4/7 + (7/12)(s − 6/7)² for every real s. -/
theorem anharmonic_factor_completed_square (s : ℝ) :
    1 - s + 7 * s ^ 2 / 12 = 4 / 7 + 7 * (s - 6 / 7) ^ 2 / 12 := by
  ring

end TwoAlgebraicStepsInModelsOf
